import Mathlib

/-!
# Error propagation from band gap and Wannier decay to chain parameters

Parameters of two one-dimensional crystal models are inferred from measured values with small, independent errors, propagated to first order. The lowest-band Wannier function decays as exp(−h|x|), apart from weaker factors.

In the first theorem, electrons of mass m move in a weak, inversion-symmetric potential, treated with two plane waves. Here x is the first band gap, y the decay constant h, sx and sy are their standard deviations, and c = 2πħ²/m. Then x/2 is the magnitude |V_G| of the Fourier component of the potential that opens the gap, and c·y/x is the period a.

In the second theorem, the chain consists of attractive delta wells. Here y is the decay constant in the limit of infinite well spacing, sy its standard deviation, and c = ħ²/(2m). Then c·y² is the binding energy |E_b| of a single well.
-/

open Real

namespace ErrorPropagationFromBandGapAnd

/-- The first-order covariance of |V_G| and the period a, divided by the product of their standard deviations, equals minus the relative error of the gap divided by the relative error of a. The latter is the root of the sum of the squared relative errors of the gap and the decay constant. -/
theorem correlation_of_potential_and_period (x y c sx sy : ℝ) (hx : 0 < x) (hy : 0 < y) (hc : 0 < c) (hsx : 0 < sx) (hsy : 0 < sy) :
    deriv (fun x ↦ x / 2) x * deriv (fun x ↦ c * y / x) x * sx ^ 2 / (sx / 2 * (c * y / x) * √((sx / x) ^ 2 + (sy / y) ^ 2)) = (-(sx / x)) / √((sx / x) ^ 2 + (sy / y) ^ 2) := by
  have hder1 : HasDerivAt (fun x ↦ x / 2) _ x :=
    (hasDerivAt_id' _).div_const 2
  have hder2 : HasDerivAt (fun x ↦ c * y / x) _ x :=
    (hasDerivAt_const _ (c * y)).fun_div (hasDerivAt_id' _) (by positivity)
  rw [hder1.deriv, hder2.deriv]
  field_simp
  ring

/-- To first order, the relative error of the binding energy of a single well is twice the relative error of the decay constant. -/
theorem relative_error_of_binding_energy (y c sy : ℝ) (hy : 0 < y) (hc : 0 < c) (hsy : 0 < sy) :
    deriv (fun y ↦ c * y ^ 2) y * sy / (c * y ^ 2) = 2 * sy / y := by
  have hder : HasDerivAt (fun y ↦ c * y ^ 2) _ y :=
    ((hasDerivAt_id' _).fun_pow 2).const_mul c
  rw [hder.deriv]
  field_simp
  ring

end ErrorPropagationFromBandGapAnd
